import Mathlib

/-!
# Transconductance and output charging in an n-channel inverter with a diode-connected load

Two n-channel enhancement thin-film transistors form an inverter; the load has its gate and drain at the supply. Premises are a constant threshold voltage, constant mobility, drift current, local gate control of the channel charge and, in saturation, a fixed conducting length.

For a saturated transistor, s is channel width over length, m the electron mobility, q the gate capacitance per area and g the gate-source voltage minus the threshold voltage.

With the driver off, the load charges the output node of constant capacitance C. The gap is the supply voltage minus the threshold voltage minus the output voltage. Here t is time, w the gap at t = 0, and b = s·m·q/(2C) with s of the load.

In the theorem on halving the final gap, g is instead the final gap and w the initial gap minus g. Charging times there are (1/final gap − 1/initial gap)/b, with the common factor 1/b cancelled.
-/

open Real

namespace TransconductanceAndOutputChargingInAn

/-- The derivative of the saturation current with respect to the gate-source voltage above threshold is s·m·q·g. This is the width-to-length ratio times the mobility times the magnitude q·g of the source-end channel charge per area. -/
theorem deriv_saturation_current_eq_transconductance (g s m q : ℝ) (hg : 0 < g) (hs : 0 < s) (hm : 0 < m) (hq : 0 < q) :
    deriv (fun g ↦ s * m * (q * g) ^ 2 / (2 * q)) g = s * m * q * g := by
  have hder : HasDerivAt (fun g ↦ s * m * (q * g) ^ 2 / (2 * q)) _ g :=
    ((((hasDerivAt_id' _).const_mul q).fun_pow 2).const_mul (s * m)).div_const (2 * q)
  rw [hder.deriv]
  field_simp
  ring

/-- The gap w/(1 + b·w·t) changes in time at a rate of −b times its own square. -/
theorem deriv_output_gap_eq_neg_b_mul_gap_sq (t b w : ℝ) (ht : 0 < t) (hb : 0 < b) (hw : 0 < w) :
    deriv (fun t ↦ w / (1 + b * w * t)) t = (-b) * (w / (1 + b * w * t)) ^ 2 := by
  have hder : HasDerivAt (fun t ↦ w / (1 + b * w * t)) _ t :=
    (hasDerivAt_const _ w).fun_div (((hasDerivAt_id' _).const_mul (b * w)).const_add 1) (by positivity)
  rw [hder.deriv]
  field_simp
  ring

/-- For the same initial gap g + w, the charging time to a final gap of g/2 is 2 + g/w times the charging time to a final gap of g. -/
theorem charging_time_ratio_of_halved_final_gap (g w : ℝ) (hg : 0 < g) (hw : 0 < w) (hne : 1 / g - 1 / (g + w) ≠ 0) :
    (2 / g - 1 / (g + w)) / (1 / g - 1 / (g + w)) = 2 + g / w := by
  grind

end TransconductanceAndOutputChargingInAn
